import Mathlib

/-!
# Hole capture and electron injection at n-type silicon dissolving in fluoride

At an illuminated n-type silicon electrode in dilute fluoride, each dissolving atom gives up four electrons in four steps. Step 1 needs a hole. Each of steps 2, 3 and 4 proceeds either by capture of a hole or by injection of an electron into the conduction band, independently of the other steps.

The probabilities that a hole performs steps 2, 3 and 4 are f2, f3 and f4. The generating function for the number of holes used by one atom has the variable z, with one factor z for every hole used; the coefficient of zⁿ is the probability that the atom uses n holes.

For step 2, x is the hole concentration at the surface, a2 the capture coefficient and g2 the injection rate. Holes are captured at the rate a2·x, and a2 and g2 do not depend on x.
-/

open Real

namespace HoleCaptureAndElectronInjectionAt

/-- The mean number of holes used per dissolved atom, calculated as the derivative of the generating function at z = 1, is 1 + f2 + f3 + f4. -/
theorem mean_holes_per_dissolved_atom (f2 f3 f4 : ℝ) (hf2 : 0 < f2) (hf3 : 0 < f3) (hf4 : 0 < f4) :
    deriv (fun z ↦ z * (1 - f2 + f2 * z) * (1 - f3 + f3 * z) * (1 - f4 + f4 * z)) 1 = 1 + f2 + f3 + f4 := by
  have hder : HasDerivAt (fun z ↦ z * (1 - f2 + f2 * z) * (1 - f3 + f3 * z) * (1 - f4 + f4 * z)) _ 1 :=
    (((hasDerivAt_id' _).fun_mul (((hasDerivAt_id' _).const_mul f2).const_add (1 - f2))).fun_mul (((hasDerivAt_id' _).const_mul f3).const_add (1 - f3))).fun_mul (((hasDerivAt_id' _).const_mul f4).const_add (1 - f4))
  rw [hder.deriv]
  ring

/-- The derivative of the step 2 hole-capture probability a2·x/(g2 + a2·x) with respect to the surface hole concentration x is a2·g2/(g2 + a2·x)². -/
theorem deriv_capture_probability_wrt_hole_concentration (x a2 g2 : ℝ) (hx : 0 < x) (ha2 : 0 < a2) (hg2 : 0 < g2) :
    deriv (fun x ↦ a2 * x / (g2 + a2 * x)) x = a2 * g2 / (g2 + a2 * x) ^ 2 := by
  have hder : HasDerivAt (fun x ↦ a2 * x / (g2 + a2 * x)) _ x :=
    ((hasDerivAt_id' _).const_mul a2).fun_div (((hasDerivAt_id' _).const_mul a2).const_add g2) (by positivity)
  rw [hder.deriv]
  ring

end HoleCaptureAndElectronInjectionAt
